import Mathlib

/-!
# Electron density on a ring: a two-mode cosine lattice and a degenerate ground state

Noninteracting electrons of mass m move on a ring of length Ls with lattice period a, in the potential v0s + 2·Vs·cos(gx), where g = 2π/a.

In the two-mode model, two electrons of opposite spin fill the lowest orbital in the basis √(1/Ls), √(2/Ls)·cos(gx). Ks = (ħg)²/(2m) is the kinetic energy of the cosine mode, Ds = √(Ks² + 8·Vs²) is the level splitting, and v0s + (Ks − Ds)/2 is the lower level. The density modulation rhos is the density's Fourier coefficient of exp(igx) divided by the mean density. The formula rhos = −2·Vs/Ds is a premise.

Separately, four electrons on a three-cell ring with Vs = 0 have a degenerate ground state. Doubly filling the constant orbital and √(2/Ls)·cos(2πx/Ls) gives the density n(x) = (2/Ls)·(2 + cos(4πx/Ls)).
-/

open Real

namespace ElectronDensityOnARingA

/-- In the two-mode model with positive Ks and Vs, the density modulation satisfies 1 − 2·rhos² = Ks²/Ds². -/
theorem one_sub_twice_modulation_sq_eq_kinetic_sq_div_splitting_sq (Ks Vs Ds rhos : ℝ) (hKs : 0 < Ks) (hVs : 0 < Vs) (eDs : Ds = √(Ks ^ 2 + 8 * Vs ^ 2))
    (erhos : rhos = (-2) * Vs / Ds) :
    1 - 2 * rhos ^ 2 = Ks ^ 2 / Ds ^ 2 := by
  subst erhos eDs
  field_simp
  rw [Real.sq_sqrt (by positivity)]
  ring

/-- In the two-mode model with positive Ks and Vs, half the derivative of the lower level with respect to Vs, at fixed v0s and Ks, equals the density modulation rhos. -/
theorem half_deriv_lower_level_eq_modulation (v0s Ks Vs Ds rhos : ℝ) (hKs : 0 < Ks) (hVs : 0 < Vs) (eDs : Ds = √(Ks ^ 2 + 8 * Vs ^ 2))
    (erhos : rhos = (-2) * Vs / Ds) :
    deriv (fun Vs ↦ v0s + (Ks - √(Ks ^ 2 + 8 * Vs ^ 2)) / 2) Vs / 2 = rhos := by
  subst erhos eDs
  have hder : HasDerivAt (fun Vs ↦ v0s + (Ks - √(Ks ^ 2 + 8 * Vs ^ 2)) / 2) _ Vs :=
    (((((((hasDerivAt_id' _).fun_pow 2).const_mul 8).const_add (Ks ^ 2)).sqrt (by positivity)).const_sub Ks).div_const 2).const_add v0s
  rw [hder.deriv]
  ring

/-- On a ring of positive length Ls, the four-electron density (2/Ls)·(2 + cos(4πx/Ls)) takes the value 6/Ls at x = 0. -/
theorem four_electron_density_at_origin_eq_six_div_length (Ls : ℝ) (hLs : 0 < Ls) :
    2 / Ls * (2 + cos (4 * π * 0 / Ls)) = 6 / Ls := by
  simp
  ring

end ElectronDensityOnARingA
